import Mathlib

/-!
# Electron flux and electric field in a quasi-neutral transistor base

In the quasi-neutral base of an npn transistor, electrons move by drift and diffusion along +x, from emitter to collector. Temperature, acceptor density, diffusion coefficient and effective intrinsic density are uniform, the hole current is zero, and Boltzmann statistics with the Einstein relation hold. The acceptors are fully ionised, so the hole density is the electron density plus the acceptor density d.

The first theorem takes a sample electron density exp(−x), with x the position in decay lengths and densities in units of the electron density at x = 0. There nh and ph are the local electron and hole densities.

The other two theorems belong to a steady flux without recombination. In them n is the local electron density, n0 the electron density at the emitter edge, and g the electron particle flux along +x divided by the diffusion coefficient.
-/

open Real

namespace ElectronFluxAndElectricFieldIn

/-- For the electron density exp(−x), the drift and diffusion terms of the flux, divided by the diffusion coefficient, add up to −(2·nh + d)/(nh + d) times the density gradient. -/
theorem drift_diffusion_flux_for_exponential_density (x d nh ph : ℝ) (hx : 0 < x) (hd : 0 < d) (enh : nh = exp (-x)) (eph : ph = nh + d) :
    (-deriv (fun x ↦ exp (-x)) x) / ph * nh - deriv (fun x ↦ exp (-x)) x = (-(2 * nh + d)) / (nh + d) * deriv (fun x ↦ exp (-x)) x := by
  subst eph enh
  have hder : HasDerivAt (fun x ↦ exp (-x)) _ x :=
    (hasDerivAt_id' _).fun_neg.exp
  rw [hder.deriv]
  field_simp
  ring

/-- The expression 2(n0 − n) − d·ln((n0 + d)/(n + d)), which is g times the distance from the emitter edge, has the derivative −(2n + d)/(n + d) with respect to the electron density n. -/
theorem deriv_flux_distance_product_wrt_density (d n n0 : ℝ) (hd : 0 < d) (hn : 0 < n) (hn0 : 0 < n0) :
    deriv (fun n ↦ 2 * (n0 - n) - d * log ((n0 + d) / (n + d))) n = (-(2 * n + d)) / (n + d) := by
  have hder : HasDerivAt (fun n ↦ 2 * (n0 - n) - d * log ((n0 + d) / (n + d))) _ n :=
    (((hasDerivAt_id' _).const_sub n0).const_mul 2).fun_sub ((((hasDerivAt_const _ (n0 + d)).fun_div ((hasDerivAt_id' _).add_const d) (by positivity)).log (by positivity)).const_mul d)
  rw [hder.deriv]
  field_simp
  ring

/-- The electric field divided by the thermal voltage is −g/(2n + d), and the density gradient is −g(n + d)/(2n + d). The derivative of the former with respect to n, times the latter, equals −2g²(n + d)/(2n + d)³. -/
theorem field_gradient_from_density_gradient (g d n : ℝ) (hg : 0 < g) (hd : 0 < d) (hn : 0 < n) :
    deriv (fun n ↦ (-g) / (2 * n + d)) n * ((-g) * (n + d) / (2 * n + d)) = (-2) * g ^ 2 * (n + d) / (2 * n + d) ^ 3 := by
  have hder : HasDerivAt (fun n ↦ (-g) / (2 * n + d)) _ n :=
    (hasDerivAt_const _ (-g)).fun_div (((hasDerivAt_id' _).const_mul 2).add_const d) (by positivity)
  rw [hder.deriv]
  field_simp
  ring

end ElectronFluxAndElectricFieldIn
